import Mathlib

/-!
# Poles of a transistor loop with an RC snubber

A switched-off transistor, modelled as a constant capacitance Cx, sits in a loop with an inductance Lx and an ideal voltage source. A snubber, consisting of a resistance Rx in series with a capacitance Sx, is connected across Cx. Natural responses vary in time t as exp(s·t), and the poles are the allowed values of s. If all three poles are real, they are negative, and a, b and q are their magnitudes in units of 1/√(Lx·Cx).

The capacitances also enter through m = 1 + Sx/Cx. A real pole s = −y/√(Lx·Cx) satisfies g(y) = √(Lx·Cx)/(Rx·Sx), where g(y) = y(1 + y²)/(1 + m·y²). With w = y², the derivative of g with respect to y has the numerator 1 + (3 − m)·w + m·w².
-/

open Real

namespace PolesOfATransistorLoopWith

/-- Let Y be the admittance of the device capacitance and the snubber in parallel. For positive s, multiplying 1 + s·Lx·Y by 1 + s·Rx·Sx gives a cubic polynomial in s with the stated coefficients. -/
theorem loop_condition_cleared_to_cubic (s Lx Cx Rx Sx : ℝ) (hs : 0 < s) (hLx : 0 < Lx) (hCx : 0 < Cx) (hRx : 0 < Rx)
    (hSx : 0 < Sx) :
    (1 + s * Rx * Sx) * (1 + s * Lx * (s * Cx + s * Sx / (1 + s * Rx * Sx))) = Rx * Sx * Lx * Cx * s ^ 3 + Lx * (Cx + Sx) * s ^ 2 + Rx * Sx * s + 1 := by
  field_simp
  ring

/-- For positive pole magnitudes a, b and q, take their sum times the sum of their pairwise products, divided by their product. This quantity minus 9 equals the sum of the squared pairwise differences, each divided by the product of its pair. -/
theorem pole_ratio_minus_nine_eq_relative_spread (a b q : ℝ) (ha : 0 < a) (hb : 0 < b) (hq : 0 < q) :
    (a + b + q) * (a * b + b * q + q * a) / (a * b * q) - 9 = (a - b) ^ 2 / (a * b) + (b - q) ^ 2 / (b * q) + (q - a) ^ 2 / (q * a) := by
  field_simp
  ring

/-- The discriminant (m − 3)² − 4m of the quadratic in w in the numerator of the slope of g equals (m − 1)(m − 9). -/
theorem slope_discriminant_factorization (m : ℝ) (hm : 0 < m) :
    (m - 3) ^ 2 - 4 * m = (m - 1) * (m - 9) := by
  ring

end PolesOfATransistorLoopWith
